import Mathlib

/-!
# Dipole-ratio symmetry and upper-line strength share for two mixed levels in Sn¹²⁺

In Sn¹²⁺, the configurations 4p⁵4d³ and 4p⁶4d4f are modelled by one state each, with energy gap Δ > 0 (the second lying higher) and real coupling V. They are reached from one lower state of 4p⁶4d² with real dipole amplitudes d₁ and d₂. In the theorems, x = d₂/d₁ > 0 is the dipole ratio, s = 2x/(1 + x²), and g = (x² − 1)/(x² + 1).

Two results are taken as given. Mixing shifts the strength-weighted mean transition energy by sV. With v = V/Δ, the upper line's share of the total strength is f₊ = 1/2 + (g/2 + sv)/√(1 + 4v²). For v > 0 and u = 1/v, this reads f₊ = 1/2 + (gu/2 + s)/√(4 + u²). The literal 0 inserted in these formulas is v (no coupling) or u (infinitely strong positive coupling).
-/

open Real

namespace DipoleRatioSymmetryAndUpperLine

/-- The factor s = 2x/(1 + x²), the centroid shift per unit coupling, is unchanged when the dipole ratio x is replaced by 1/x. -/
theorem shift_factor_invariant_under_inverse_dipole_ratio (x s : ℝ) (hx : 0 < x) (es : s = 2 * x / (1 + x ^ 2)) :
    2 * (1 / x) / (1 + (1 / x) ^ 2) = s := by
  subst es
  field_simp
  ring

/-- At reduced coupling v = 0, the formula for the upper line's share of the strength gives (1 + g)/2. -/
theorem upper_line_share_at_zero_coupling (x g : ℝ) (hx : 0 < x) (hne : √(1 + 4 * 0 ^ 2) ≠ 0) (eg : g = (x ^ 2 - 1) / (x ^ 2 + 1)) :
    1 / 2 + ((x ^ 2 - 1) / (x ^ 2 + 1) / 2 + 2 * x / (1 + x ^ 2) * 0) / √(1 + 4 * 0 ^ 2) = (1 + g) / 2 := by
  subst eg
  ring

/-- The formula for the upper line's share of the strength, written for positive coupling in terms of u = 1/v, gives (1 + s)/2 at u = 0. -/
theorem upper_line_share_at_zero_inverse_coupling (x s : ℝ) (hx : 0 < x) (hne : √(4 + 0 ^ 2) ≠ 0) (es : s = 2 * x / (1 + x ^ 2)) :
    1 / 2 + ((x ^ 2 - 1) / (x ^ 2 + 1) * 0 / 2 + 2 * x / (1 + x ^ 2)) / √(4 + 0 ^ 2) = (1 + s) / 2 := by
  subst es
  ring

end DipoleRatioSymmetryAndUpperLine
